import Mathlib

/-!
# Effective mobility of a fin with unlike side and top facets

A fin of rectangular cross-section conducts along its length in three independent surface sheets: two like sides of height H and a top of width W. The bottom carries no channel. The sheets share the same two contacts, and the drain voltage is small. nS is the number of carriers per area on each side and nT that on the top; mS and mT are the carrier mobilities on the sides and on the top. The effective mobility muE is that of a single channel with the same number of carriers per length of fin and the same current at equal voltage and length. Adding the sheet currents gives muE = (2·H·nS·mS + W·nT·mT) / (2·H·nS + W·nT), which the theorems take as their starting point.
-/

open Real

namespace EffectiveMobilityOfAFinWith

/-- If the sides have the same sheet density nT as the top, the effective mobility is the average of the facet mobilities weighted by the facet widths, 2·H for the two sides and W for the top. -/
theorem effective_mobility_of_equal_densities_eq_width_weighted_average (H W nT mS mT : ℝ) (hH : 0 < H) (hW : 0 < W) (hnT : 0 < nT) (hmS : 0 < mS) (hmT : 0 < mT) :
    (2 * H * nT * mS + W * nT * mT) / (2 * H * nT + W * nT) = (2 * H * mS + W * mT) / (2 * H + W) := by
  field_simp

/-- The effective mobility muE minus its value for side density nT, at the same facet mobilities, is 2·H·W·(nS − nT)·(mS − mT) / ((2·H·nS + W·nT)·(2·H + W)). -/
theorem effective_mobility_sub_equal_density_value (H W nS nT mS mT muE : ℝ) (hH : 0 < H) (hW : 0 < W) (hnS : 0 < nS) (hnT : 0 < nT)
    (hmS : 0 < mS) (hmT : 0 < mT)
    (emuE : muE = (2 * H * nS * mS + W * nT * mT) / (2 * H * nS + W * nT)) :
    muE - (2 * H * nT * mS + W * nT * mT) / (2 * H * nT + W * nT) = 2 * H * W * (nS - nT) * (mS - mT) / ((2 * H * nS + W * nT) * (2 * H + W)) := by
  subst emuE
  field_simp
  ring

/-- The derivative of the effective mobility with respect to the fin height H, at fixed top width, sheet densities and facet mobilities, is 2·W·nS·nT·(mS − mT) / (2·H·nS + W·nT)². -/
theorem deriv_effective_mobility_wrt_fin_height (H W nS nT mS mT : ℝ) (hH : 0 < H) (hW : 0 < W) (hnS : 0 < nS) (hnT : 0 < nT)
    (hmS : 0 < mS) (hmT : 0 < mT) :
    deriv (fun H ↦ (2 * H * nS * mS + W * nT * mT) / (2 * H * nS + W * nT)) H = 2 * W * nS * nT * (mS - mT) / (2 * H * nS + W * nT) ^ 2 := by
  have hder : HasDerivAt (fun H ↦ (2 * H * nS * mS + W * nT * mT) / (2 * H * nS + W * nT)) _ H :=
    (((((hasDerivAt_id' _).const_mul 2).mul_const nS).mul_const mS).add_const (W * nT * mT)).fun_div ((((hasDerivAt_id' _).const_mul 2).mul_const nS).add_const (W * nT)) (by positivity)
  rw [hder.deriv]
  ring

end EffectiveMobilityOfAFinWith
